import Mathlib

/-!
# Adatom density and diffusion barrier in irreversible island nucleation

Atoms land on a surface at F monolayers per second and diffuse with D sites per second. Two adatoms that meet form a stable, immobile island. Evaporation, coalescence and direct impingement on adatoms and islands are neglected, and one constant capture number σ serves adatoms and islands. With n adatoms and N islands per site and coverage θ, dn/dθ = 1 − 2·kap·n² − kap·n·N, where kap = σD/F. The scaled densities are u = √kap·n and v = √kap·N, and k1 is du/ds with s = √kap·θ.

The adatom density peaks at nn per site, where u has the fixed value û. With D = ν₀·exp(−Es/tt), the diffusion barrier is Es = tt·log(cc·nn²/ff). Here tt = k_B·T is the thermal energy, ff is the deposition rate F, and cc = ν₀σ/û², with ν₀ the attempt frequency.
-/

open Real

namespace AdatomDensityAndDiffusionBarrierIn

/-- Written in the scaled densities u and v, the rate of change of the adatom density with coverage is 1 − 2u² − uv, in which kap no longer appears. -/
theorem adatom_rate_in_scaled_densities (u v kap k1 : ℝ) (hu : 0 < u) (hv : 0 < v) (hkap : 0 < kap)
    (ek1 : k1 = 1 - 2 * u ^ 2 - u * v) :
    1 - 2 * kap * (u / √kap) ^ 2 - kap * (u / √kap) * (v / √kap) = k1 := by
  subst ek1
  field_simp
  rw [Real.sq_sqrt (by positivity)]
  ring

/-- The peak adatom density times the derivative of the diffusion barrier with respect to it equals twice the thermal energy. -/
theorem barrier_sensitivity_to_peak_density (tt nn ff cc : ℝ) (htt : 0 < tt) (hnn : 0 < nn) (hff : 0 < ff) (hcc : 0 < cc) :
    nn * deriv (fun nn ↦ tt * log (cc * nn ^ 2 / ff)) nn = 2 * tt := by
  have hder : HasDerivAt (fun nn ↦ tt * log (cc * nn ^ 2 / ff)) _ nn :=
    (((((hasDerivAt_id' _).fun_pow 2).const_mul cc).div_const ff).log (by positivity)).const_mul tt
  rw [hder.deriv]
  field_simp
  ring

/-- The deposition rate times the derivative of the diffusion barrier with respect to it equals minus the thermal energy. -/
theorem barrier_sensitivity_to_deposition_rate (tt nn ff cc : ℝ) (htt : 0 < tt) (hnn : 0 < nn) (hff : 0 < ff) (hcc : 0 < cc) :
    ff * deriv (fun ff ↦ tt * log (cc * nn ^ 2 / ff)) ff = -tt := by
  have hder : HasDerivAt (fun ff ↦ tt * log (cc * nn ^ 2 / ff)) _ ff :=
    (((hasDerivAt_const _ (cc * nn ^ 2)).fun_div (hasDerivAt_id' _) (by positivity)).log (by positivity)).const_mul tt
  rw [hder.deriv]
  field_simp
  ring

/-- The thermal energy times the derivative of the diffusion barrier with respect to it, at fixed peak density and deposition rate, equals the barrier itself. -/
theorem barrier_sensitivity_to_thermal_energy (tt nn ff cc Es : ℝ) (htt : 0 < tt) (hnn : 0 < nn) (hff : 0 < ff) (hcc : 0 < cc)
    (eEs : Es = tt * log (cc * nn ^ 2 / ff)) :
    tt * deriv (fun tt ↦ tt * log (cc * nn ^ 2 / ff)) tt = Es := by
  subst eEs
  have hder : HasDerivAt (fun tt ↦ tt * log (cc * nn ^ 2 / ff)) _ tt :=
    (hasDerivAt_id' _).mul_const (log (cc * nn ^ 2 / ff))
  rw [hder.deriv]
  ring

end AdatomDensityAndDiffusionBarrierIn
